import Mathlib

/-!
# Gaussian–Jastrow trial function for Li: collective coordinates and derivatives of the norm

A model Li atom (1s²2s, nucleus at the origin) has as trial function exp(γB/2) times a Slater determinant of the orbitals exp(−ar²/2) and (r²−c)·exp(−ar²/2). Here B sums the squared electron–electron distances over the three pairs, and A = r₁²+r₂²+r₃². With electrons 1 and 2 spin up and electron 3 spin down, the unnormalised density is (r₁²−r₂²)²·exp(−aA+γB). For a > 0 and a > 3γ its integral, taken as given, is Z = π^(9/2)·a^(−5/2)·(a−3γ)^(−5)·(3a−6γ), and the averages are ⟨A⟩ = −∂(ln Z)/∂a and ⟨B⟩ = ∂(ln Z)/∂γ.

In the theorems, a is the orbital parameter above, gm is the Jastrow parameter γ, and x1, x2, x3 are the electrons' coordinates along one Cartesian axis. Their orthogonal combinations are ξ₀ = (x1+x2+x3)/√3, ξ₁ = (x1−x2)/√2 and ξ₂ = (x1+x2−2·x3)/√6. The function differentiated is ln Z without its constant (9/2)·ln π.
-/

open Real

namespace GaussianJastrowTrialFunctionForLi

/-- Along one Cartesian axis, the squared separations of the three electron pairs add up to 3(ξ₁² + ξ₂²). -/
theorem pair_separation_sum_in_relative_coordinates (x1 x2 x3 : ℝ) :
    (x1 - x2) ^ 2 + (x1 - x3) ^ 2 + (x2 - x3) ^ 2 = 3 * ((x1 - x2) ^ 2 / 2 + (x1 + x2 - 2 * x3) ^ 2 / 6) := by
  ring

/-- The contribution x1² − x2² of one Cartesian axis to the determinant's prefactor r₁² − r₂² factors into x1 − x2 = √2·ξ₁ times (2/√3)·ξ₀ + √(2/3)·ξ₂. -/
theorem determinant_prefactor_in_collective_coordinates (x1 x2 x3 : ℝ) :
    x1 ^ 2 - x2 ^ 2 = (x1 - x2) * (2 * (x1 + x2 + x3) / 3 + (x1 + x2 - 2 * x3) / 3) := by
  ring

/-- For positive a and γ with a − 3γ and 3a − 6γ nonzero, minus the derivative of the expression for ln Z with respect to a at fixed γ is 5/(2a) + 5/(a − 3γ) − 3/(3a − 6γ). For a > 3γ this is the formula for ⟨A⟩. -/
theorem neg_deriv_log_norm_wrt_orbital_parameter (a gm : ℝ) (ha : 0 < a) (hgm : 0 < gm) (hne : a - 3 * gm ≠ 0) (hne1 : 3 * a - 6 * gm ≠ 0) :
    -deriv (fun a ↦ (-5) * log a / 2 - 5 * log (a - 3 * gm) + log (3 * a - 6 * gm)) a = 5 / (2 * a) + 5 / (a - 3 * gm) - 3 / (3 * a - 6 * gm) := by
  have hder : HasDerivAt (fun a ↦ (-5) * log a / 2 - 5 * log (a - 3 * gm) + log (3 * a - 6 * gm)) _ a :=
    (((((hasDerivAt_id' _).log (by positivity)).const_mul (-5)).div_const 2).fun_sub ((((hasDerivAt_id' _).sub_const (3 * gm)).log hne).const_mul 5)).fun_add ((((hasDerivAt_id' _).const_mul 3).sub_const (6 * gm)).log hne1)
  rw [hder.deriv]
  ring

/-- For positive a and γ with a − 3γ and 3a − 6γ nonzero, the derivative of the expression for ln Z with respect to γ at fixed a is 15/(a − 3γ) − 6/(3a − 6γ). For a > 3γ this is the formula for ⟨B⟩. -/
theorem deriv_log_norm_wrt_jastrow_parameter (a gm : ℝ) (ha : 0 < a) (hgm : 0 < gm) (hne : a - 3 * gm ≠ 0) (hne1 : 3 * a - 6 * gm ≠ 0) :
    deriv (fun gm ↦ (-5) * log a / 2 - 5 * log (a - 3 * gm) + log (3 * a - 6 * gm)) gm = 15 / (a - 3 * gm) - 6 / (3 * a - 6 * gm) := by
  have hder : HasDerivAt (fun gm ↦ (-5) * log a / 2 - 5 * log (a - 3 * gm) + log (3 * a - 6 * gm)) _ gm :=
    ((((((hasDerivAt_id' _).const_mul 3).const_sub a).log hne).const_mul 5).const_sub ((-5) * log a / 2)).fun_add ((((hasDerivAt_id' _).const_mul 6).const_sub (3 * a)).log hne1)
  rw [hder.deriv]
  ring

end GaussianJastrowTrialFunctionForLi
